import Mathlib

/-!
# Radiation-enhanced diffusion with recombination and sinks

Irradiation of a crystal creates vacancies and self-interstitials in pairs, Kp per site and second. With site fractions C_v and C_i, they recombine at the rate Rr·C_v·C_i or vanish at sinks of strength q (an inverse area), equal for both. Their diffusion coefficients are dv and di. Clustering and thermal defects are neglected.

Recombination occurs at the separation rr. Around a vacancy, the steady interstitial number density at distance ro is c0·(1 − rr/ro), with c0 its value far away; Dm is the sum of both diffusion coefficients.

In the steady state, cvs is C_v, y = 4·Rr·Kp/(q²·dv·di) and ss = √(1 + y). At fixed temperature and q, y is proportional to Kp, and the enhanced atomic diffusion coefficient to y·2/(1 + √(1 + y)).
-/

open Real

namespace RadiationEnhancedDiffusionWithRecombinationAnd

/-- For the density profile c0·(1 − rr/ro), the diffusive inflow of interstitials through the sphere of radius rr around a vacancy is 4π·rr·Dm·c0. -/
theorem interstitial_inflow_at_recombination_radius (rr c0 Dm : ℝ) (hrr : 0 < rr) (hc0 : 0 < c0) (hDm : 0 < Dm) :
    4 * π * rr ^ 2 * Dm * deriv (fun ro ↦ c0 * (1 - rr / ro)) rr = 4 * π * rr * Dm * c0 := by
  have hder : HasDerivAt (fun ro ↦ c0 * (1 - rr / ro)) _ rr :=
    (((hasDerivAt_const _ rr).fun_div (hasDerivAt_id' _) (by positivity)).const_sub 1).const_mul c0
  rw [hder.deriv]
  field_simp
  ring

/-- With the steady vacancy fraction cvs inserted, the determinant 2·Rr·q·dv·cvs + q²·dv·di of the linearised defect balances equals q²·dv·di·ss. -/
theorem steady_state_determinant_eq (Kp Rr q dv di ss cvs : ℝ) (hKp : 0 < Kp) (hRr : 0 < Rr) (hq : 0 < q) (hdv : 0 < dv)
    (hdi : 0 < di) (ess : ss = √(1 + 4 * Rr * Kp / (q ^ 2 * dv * di)))
    (ecvs : cvs = q * di / (2 * Rr) * (ss - 1)) :
    2 * Rr * q * dv * cvs + q ^ 2 * dv * di = q ^ 2 * dv * di * ss := by
  subst ecvs ess
  field_simp
  ring

/-- The logarithmic derivative of y·2/(1 + √(1 + y)) with respect to ln y is (√(1 + y) + 1)/(2·√(1 + y)). This is the local order of the enhanced diffusion coefficient in the production rate at fixed temperature and sink strength. -/
theorem enhanced_diffusion_order_in_production_rate (y : ℝ) (hy : 0 < y) :
    y * deriv (fun y ↦ log (y * (2 / (1 + √(1 + y))))) y = (√(1 + y) + 1) / (2 * √(1 + y)) := by
  have hder : HasDerivAt (fun y ↦ log (y * (2 / (1 + √(1 + y))))) _ y :=
    ((hasDerivAt_id' _).fun_mul ((hasDerivAt_const _ 2).fun_div ((((hasDerivAt_id' _).const_add 1).sqrt (by positivity)).const_add 1) (by positivity))).log (by positivity)
  rw [hder.deriv]
  grind

end RadiationEnhancedDiffusionWithRecombinationAnd
